import Mathlib

/-!
# Motion of an ion through a Child-law sheath

A positive ion starts from rest at the edge of a collisionless plasma sheath and is accelerated towards the electrode. While the voltage pulse lasts, the field in the sheath has the steady Child-law profile. L is the width of the sheath, u the speed with which the ion reaches the electrode after falling through the full sheath voltage, and t the time since the ion left the edge, with the pulse still on. The transit time across the sheath is 3L/u. The ion's distance from the edge is taken as L·(t·u/(3L))³, which describes the motion up to the arrival at t = 3L/u.
-/

open Real

namespace MotionOfAnIonThroughA

/-- The time derivative of the ion's distance from the sheath edge, L·(t·u/(3L))³, is u·(t·u/(3L))². The ion's speed thus grows as the square of the time since it left the edge. -/
theorem ion_speed_from_position (L u t : ℝ) (hL : 0 < L) (hu : 0 < u) (ht : 0 < t) :
    deriv (fun t ↦ L * (t * u / (3 * L)) ^ 3) t = u * (t * u / (3 * L)) ^ 2 := by
  have hder : HasDerivAt (fun t ↦ L * (t * u / (3 * L)) ^ 3) _ t :=
    ((((hasDerivAt_id' _).mul_const u).div_const (3 * L)).fun_pow 3).const_mul L
  rw [hder.deriv]
  grind

/-- The square of the ion's speed divided by u, which is its kinetic energy as a fraction of the full energy at the electrode, equals the fourth power of the elapsed time divided by the transit time 3L/u. -/
theorem energy_fraction_eq_time_fraction_pow_four (L u t : ℝ) (hL : 0 < L) (hu : 0 < u) (ht : 0 < t) :
    (deriv (fun t ↦ L * (t * u / (3 * L)) ^ 3) t / u) ^ 2 = (t / (3 * L / u)) ^ 4 := by
  have hder : HasDerivAt (fun t ↦ L * (t * u / (3 * L)) ^ 3) _ t :=
    ((((hasDerivAt_id' _).mul_const u).div_const (3 * L)).fun_pow 3).const_mul L
  rw [hder.deriv]
  grind

end MotionOfAnIonThroughA
